import Mathlib

/-!
# Quadratic form and stability margin of a stretched tetragonal crystal

A tetragonal crystal is stretched along its axis 3, with zero lateral stress. Small strains ε without rotation, measured from this stretched state, change the Cauchy stress σ linearly. The coefficients x11, x12, x13, x31 and x33 are the derivatives ∂σ₁₁/∂ε₁₁, ∂σ₁₁/∂ε₂₂, ∂σ₁₁/∂ε₃₃, ∂σ₃₃/∂ε₁₁ and ∂σ₃₃/∂ε₃₃ in the stretched state; c11 and c12 are the same quantities as x11 and x12. All these coefficients are taken as positive. The lateral strains enter through a = (ε₁₁ + ε₂₂)/2 and d = (ε₁₁ − ε₂₂)/2. My = x33 − (x13 + x31)²/(2(x11 + x12)) is the margin for stability at fixed Cauchy stress, formed with the mean of x13 and x31.
-/

open Real

namespace QuadraticFormAndStabilityMarginOf

/-- The quadratic form of the lateral normal strains a + d and a − d is the sum of 2(c11 + c12)a² and 2(c11 − c12)d², with no cross term. -/
theorem lateral_quadratic_form_splits_into_mean_and_difference (c11 c12 a d : ℝ) (hc11 : 0 < c11) (hc12 : 0 < c12) :
    c11 * ((a + d) ^ 2 + (a - d) ^ 2) + 2 * c12 * (a + d) * (a - d) = 2 * (c11 + c12) * a ^ 2 + 2 * (c11 - c12) * d ^ 2 := by
  ring

/-- If the product x13·x31 replaces the square of the mean of x13 and x31, the margin changes from My by (x13 − x31)²/(2(x11 + x12)). -/
theorem margin_shift_without_symmetrization (x11 x12 x13 x31 x33 My : ℝ) (hx11 : 0 < x11) (hx12 : 0 < x12) (hx13 : 0 < x13)
    (hx31 : 0 < x31) (hx33 : 0 < x33) (eMy : My = x33 - (x13 + x31) ^ 2 / (2 * (x11 + x12))) :
    x33 - 2 * x13 * x31 / (x11 + x12) - My = (x13 - x31) ^ 2 / (2 * (x11 + x12)) := by
  subst eMy
  field_simp
  ring

end QuadraticFormAndStabilityMarginOf
